import Mathlib

/-!
# Multiplet energies of interacting electrons in a t₂g shell

Electrons occupy the three degenerate t₂g orbitals of a d shell (six spin-orbitals), with zero one-electron energy and no spin-orbit coupling. They interact through a real, spin-independent pair potential that depends only on distance. Us is the intra-orbital repulsion U and Js is the exchange integral J, both assumed positive. Rotational invariance fixes the inter-orbital repulsion at U′ = U − 2J. A multiplet with electron number N, total spin S and effective orbital angular momentum L (in units of ħ) has (2S + 1)(2L + 1) states and the energy

E(N, S, L) = (U − 3J)N(N − 1)/2 − 2J S(S + 1) − (J/2)L(L + 1) + (5/2)JN.

The theorems are algebraic identities that take this formula, the allowed multiplets and the pair energies as given. The variable nn is N, treated as a positive real number.
-/

open Real

namespace MultipletEnergiesOfInteractingElectronsIn

/-- Over the 15 pairs of spin-orbitals, three with diagonal energy U, six with U′ and six with U′ − J, where U′ = U − 2J, the mean energy per pair is U − 2J. -/
theorem mean_energy_per_spin_orbital_pair (Us Js : ℝ) (hUs : 0 < Us) (hJs : 0 < Js) :
    (3 * Us + 12 * (Us - 2 * Js) - 6 * Js) / 15 = Us - 2 * Js := by
  ring

/-- The three-electron energies 3U − 9J, 3U − 6J and 3U − 4J, weighted by their 4, 10 and 6 states, have the mean 3U − 6J. -/
theorem mean_energy_three_electrons (Us Js : ℝ) (hUs : 0 < Us) (hJs : 0 < Js) :
    (4 * (3 * Us - 9 * Js) + 10 * (3 * Us - 6 * Js) + 6 * (3 * Us - 4 * Js)) / 20 = 3 * Us - 6 * Js := by
  ring

/-- The four-electron energies 6U − 13J, 6U − 11J and 6U − 8J, weighted by their 9, 5 and 1 states, have the mean 6U − 12J. -/
theorem mean_energy_four_electrons (Us Js : ℝ) (hUs : 0 < Us) (hJs : 0 < Js) :
    (9 * (6 * Us - 13 * Js) + 5 * (6 * Us - 11 * Js) + (6 * Us - 8 * Js)) / 15 = 6 * Us - 12 * Js := by
  ring

/-- Under the particle-hole replacement N → 6 − N, the N-dependent terms (U − 3J)N(N − 1)/2 + (5/2)JN of the energy change by (5U − 10J)(3 − N). -/
theorem energy_change_under_particle_hole_replacement (Us Js nn : ℝ) (hUs : 0 < Us) (hJs : 0 < Js) (hnn : 0 < nn) :
    (Us - 3 * Js) * ((6 - nn) * (5 - nn) - nn * (nn - 1)) / 2 + 5 * Js * (6 - 2 * nn) / 2 = (5 * Us - 10 * Js) * (3 - nn) := by
  ring

end MultipletEnergiesOfInteractingElectronsIn
